import Mathlib

/-!
# Bitline development time and the leakage limit on rows per bitline

A static memory cell is read by discharging one line of a precharged bitline pair with constant current Ir. The pair serves N cells, one per row; N is treated as real. Each line has capacitance N·cc + C0, with cc per cell and C0 from the periphery. Coupling between the lines, wire resistance and other currents are neglected. For the worst stored data, each of the N − 1 unselected cells draws a constant leakage current Io from the line that should stay high. The voltage difference between the lines then reaches the required value dv after the development time (N·cc + C0)·dv / (Ir − (N − 1)·Io), provided N is below the leakage limit 1 + Ir/Io. The symbol t denotes a time budget for the read, which allows at most (t·(Ir + Io) − C0·dv) / (cc·dv + t·Io) rows.
-/

open Real

namespace BitlineDevelopmentTimeAndTheLeakage

/-- Where the signal current Ir − (N − 1)·Io is nonzero, the derivative of the expression for the worst-case development time with respect to the row count N is dv·(cc·(Ir + Io) + C0·Io) divided by the square of that current. -/
theorem development_time_derivative_in_row_count (Ir Io cc C0 dv N : ℝ) (hIr : 0 < Ir) (hIo : 0 < Io) (hcc : 0 < cc) (hC0 : 0 < C0)
    (hdv : 0 < dv) (hN : 0 < N) (hne : Ir - (N - 1) * Io ≠ 0)
    (hne1 : (Ir - (N - 1) * Io) ^ 2 ≠ 0) :
    deriv (fun N ↦ (N * cc + C0) * dv / (Ir - (N - 1) * Io)) N = dv * (cc * (Ir + Io) + C0 * Io) / (Ir - (N - 1) * Io) ^ 2 := by
  have hder : HasDerivAt (fun N ↦ (N * cc + C0) * dv / (Ir - (N - 1) * Io)) _ N :=
    ((((hasDerivAt_id' _).mul_const cc).add_const C0).mul_const dv).fun_div ((((hasDerivAt_id' _).sub_const 1).mul_const Io).const_sub Ir) hne
  rw [hder.deriv]
  ring

/-- The leakage limit 1 + Ir/Io minus the row bound set by the time budget t equals dv·(cc·(1 + Ir/Io) + C0) / (cc·dv + t·Io). -/
theorem gap_between_leakage_limit_and_time_budget_row_bound (Ir Io cc C0 dv t : ℝ) (hIr : 0 < Ir) (hIo : 0 < Io) (hcc : 0 < cc) (hC0 : 0 < C0)
    (hdv : 0 < dv) (ht : 0 < t) :
    1 + Ir / Io - (t * (Ir + Io) - C0 * dv) / (cc * dv + t * Io) = dv * (cc * (1 + Ir / Io) + C0) / (cc * dv + t * Io) := by
  field_simp
  ring

end BitlineDevelopmentTimeAndTheLeakage
